import Mathlib

/-!
# Critical areas for shorts and opens in an array of parallel lines

A metal level consists of long parallel lines of width w, separated by spaces of width s. Defects are discs of diameter x with uniformly distributed centres. A disc of extra material causes a short if it spans a space, and a disc of missing material causes an open if it spans a line. The size density is x₀²/x³ for x > x₀, and both w and s exceed x₀. Line ends and array borders are neglected. The critical area is the area in which the centre of a defect causes a fault, averaged over defect size. With total line length L, the array has area L(w + s). All critical areas below are divided by L x₀². The formulas for the critical areas are taken as given; the theorems relate their algebraic forms.
-/

open Real

namespace CriticalAreasForShortsAndOpens

/-- The critical area for shorts in the array, (w + s)/(2s(2s + w)), equals that of a lone space, 1/(2s), times the overlap factor 1 − 1/(2 + w/s). -/
theorem short_critical_area_eq_lone_space_mul_overlap_factor (w s : ℝ) (hw : 0 < w) (hs : 0 < s) :
    (w + s) / (2 * s * (2 * s + w)) = (1 - 1 / (2 + w / s)) / (2 * s) := by
  field_simp
  ring

/-- The critical area for opens in the array, (w + s)/(2w(2w + s)), equals that of a lone line, 1/(2w), times the overlap factor 1 − 1/(2 + s/w). -/
theorem open_critical_area_eq_lone_line_mul_overlap_factor (w s : ℝ) (hw : 0 < w) (hs : 0 < s) :
    (w + s) / (2 * w * (2 * w + s)) = (1 - 1 / (2 + s / w)) / (2 * w) := by
  field_simp
  ring

end CriticalAreasForShortsAndOpens
